import Mathlib

/-!
# Four-terminal resistance of a ribbon with two tips

Current I flows through a graphene ribbon from contact 1 (left) to contact 2 (right). Tips 3 and 4, tip 3 being nearer to contact 1, draw no net current and give the resistance R = (V₃ − V₄)/I, in linear response at zero temperature.

x31, x32, x41 and x42 are the transmissions to the tip (first digit) from the contact (second digit), summed over spin-resolved modes, for weakly coupled tips.

The model with absorption probabilities has one spin-resolved mode in each direction, no backscattering, and tips acting as separate lossless beam splitters. Tip 3 absorbs a right mover with probability a3 and a left mover with probability b3; a4 and b4 are the same for tip 4. Then, in units of h/e², R = (a3·b4 − a4·b3·(1 − a3)·(1 − b4)) / ((a3 + b3 − a3·b3)·(a4 + b4 − a4·b4)).
-/

open Real

namespace FourTerminalResistanceOfARibbon

/-- The share of contact 1 in the transmission from both contacts to tip 3, minus the same share for tip 4, equals (x31·x42 − x32·x41) / ((x31 + x32)·(x41 + x42)). -/
theorem difference_of_contact_one_shares (x31 x32 x41 x42 : ℝ) (hx31 : 0 < x31) (hx32 : 0 < x32) (hx41 : 0 < x41) (hx42 : 0 < x42) :
    x31 / (x31 + x32) - x41 / (x41 + x42) = (x31 * x42 - x32 * x41) / ((x31 + x32) * (x41 + x42)) := by
  field_simp
  ring

/-- If both tips absorb right and left movers with the same probability a3, the formula for R gives a3/(2 − a3) in units of h/e². -/
theorem resistance_of_equal_direction_blind_tips (a3 : ℝ) (ha3 : 0 < a3) (hne : (a3 + a3 - a3 * a3) * (a3 + a3 - a3 * a3) ≠ 0)
    (hne1 : 2 - a3 ≠ 0) :
    (a3 * a3 - a3 * a3 * (1 - a3) * (1 - a3)) / ((a3 + a3 - a3 * a3) * (a3 + a3 - a3 * a3)) = a3 / (2 - a3) := by
  grind

/-- If tip 3 absorbs only left movers and tip 4 only right movers, the formula for R gives −1 in units of h/e², whatever the values of b3 and a4 above zero. -/
theorem resistance_of_oppositely_selective_tips (b3 a4 : ℝ) (hb3 : 0 < b3) (ha4 : 0 < a4)
    (hne : (0 + b3 - 0 * b3) * (a4 + 0 - a4 * 0) ≠ 0) :
    (0 * 0 - a4 * b3 * (1 - 0) * (1 - 0)) / ((0 + b3 - 0 * b3) * (a4 + 0 - a4 * 0)) = -1 := by
  grind

end FourTerminalResistanceOfARibbon
